import Mathlib

/-!
# Switch factors −1 and 3 for a fast aggressor edge

A wire, the victim, rises linearly from 0 to the supply voltage in the edge time d. A neighbouring wire, the aggressor, makes a linear edge between the same two voltages in the edge time b. The wires are joined by a constant coupling capacitance, and each is treated as a single node. The aggressor's whole edge lies within the victim's first half swing, which lasts d/2, so it takes up the share 2b/d of that interval.

The coupling ratio is the current into the coupling capacitance from the victim's side, divided by the coupling capacitance times the victim's voltage slope. While the aggressor moves, this ratio is 1 − d/b if it rises and 1 + d/b if it falls. While the aggressor is at rest, it is 1. The switch factor is the time average of the ratio over the victim's first half swing.
-/

open Real

namespace SwitchFactorsAndForAFast

/-- For an aggressor that rises with the victim, the coupling ratios during and outside the aggressor's edge, weighted by their shares of the victim's first half swing, average to −1. -/
theorem switch_factor_same_direction_eq_neg_one (b d : ℝ) (hb : 0 < b) (hd : 0 < d) :
    2 * b / d * (1 - d / b) + (1 - 2 * b / d) = -1 := by
  field_simp
  ring

/-- For an aggressor that falls while the victim rises, the coupling ratios during and outside the aggressor's edge, weighted by their shares of the victim's first half swing, average to 3. -/
theorem switch_factor_opposite_direction_eq_three (b d : ℝ) (hb : 0 < b) (hd : 0 < d) :
    2 * b / d * (1 + d / b) + (1 - 2 * b / d) = 3 := by
  field_simp
  ring

end SwitchFactorsAndForAFast
